import Mathlib

/-!
# Elliptic coordinates for diffusion through a slot in a mask

A dopant diffuses into a semiconductor that fills the half-space y > 0. It enters through the slot |x| < a in the surface y = 0, where a > 0 is the half-width of the slot; the rest of the surface is a reflecting mask. The half-space is described by elliptic coordinates u ≥ 0 and 0 ≤ v ≤ π, with

x = a cosh u cos v, y = a sinh u sin v.

The slot is u = 0, and the two halves of the mask are v = 0 and v = π. The theorems give partial derivatives of x and y with respect to u and v. These are steps in finding the rate of change of the moment ∫ u C dA, where C is the dopant concentration and dA is the area element in the (x, y) plane.
-/

open Real

namespace EllipticCoordinatesForDiffusionThroughA

/-- For positive a, u and v, the elliptic coordinate map satisfies the first Cauchy–Riemann equation, ∂x/∂u = ∂y/∂v. -/
theorem cauchy_riemann_dx_du_eq_dy_dv (a u v : ℝ) (ha : 0 < a) (hu : 0 < u) (hv : 0 < v) :
    deriv (fun u ↦ a * cosh u * cos v) u = deriv (fun v ↦ a * sinh u * sin v) v := by
  have hder1 : HasDerivAt (fun u ↦ a * cosh u * cos v) _ u :=
    ((hasDerivAt_id' _).cosh.const_mul a).mul_const (cos v)
  have hder2 : HasDerivAt (fun v ↦ a * sinh u * sin v) _ v :=
    (hasDerivAt_id' _).sin.const_mul (a * sinh u)
  rw [hder1.deriv, hder2.deriv]
  ring

/-- For positive a, u and v, the elliptic coordinate map satisfies the second Cauchy–Riemann equation, ∂x/∂v = −∂y/∂u. -/
theorem cauchy_riemann_dx_dv_eq_neg_dy_du (a u v : ℝ) (ha : 0 < a) (hu : 0 < u) (hv : 0 < v) :
    deriv (fun v ↦ a * cosh u * cos v) v = -deriv (fun u ↦ a * sinh u * sin v) u := by
  have hder1 : HasDerivAt (fun v ↦ a * cosh u * cos v) _ v :=
    (hasDerivAt_id' _).cos.const_mul (a * cosh u)
  have hder2 : HasDerivAt (fun u ↦ a * sinh u * sin v) _ u :=
    ((hasDerivAt_id' _).sinh.const_mul a).mul_const (sin v)
  rw [hder1.deriv, hder2.deriv]
  ring

/-- On the slot u = 0, for positive a and v, the derivative of the depth y with respect to u at fixed v is ∂y/∂u = a sin v. -/
theorem dy_du_on_slot_eq_a_sin_v (a v : ℝ) (ha : 0 < a) (hv : 0 < v) :
    deriv (fun u ↦ a * sinh u * sin v) 0 = a * sin v := by
  have hder : HasDerivAt (fun u ↦ a * sinh u * sin v) _ 0 :=
    ((hasDerivAt_id' _).sinh.const_mul a).mul_const (sin v)
  rw [hder.deriv]
  norm_num

end EllipticCoordinatesForDiffusionThroughA
